import Mathlib

/-!
# Dielectric enhancement and ionisation energy of neutral donors

Neutral donors of density N₀ in their ground state raise the static dielectric constant of a crystal from ε to ε(N₀). They are treated as non-overlapping point dipoles with isotropic surroundings and a fixed polarisability, responding linearly to the mean local field. There are no free carriers.

The dimensionless density is y = 18πN₀a*³, where a* is the effective Bohr radius of an isolated donor. The symbol ratio is ε(N₀)/ε, and invratio is ε/ε(N₀). The symbol bind is Eᵢ/E₀, the ionisation energy of a donor at density N₀ divided by that of an isolated donor. For bind, the electron is taken to be attracted to its ion through ε(N₀) at all distances, with unchanged effective mass.
-/

open Real

namespace DielectricEnhancementAndIonisationEnergyOf

/-- For y > 0 with y ≠ 3, the dielectric enhancement 1 + y/(1 − y/3) and the expression (1 − y/3)/(1 + 2y/3) are reciprocals of each other. -/
theorem dielectric_ratio_mul_inverse_ratio_eq_one (y invratio ratio : ℝ) (hy : 0 < y) (hne : 1 - y / 3 ≠ 0)
    (einvratio : invratio = (1 - y / 3) / (1 + 2 * y / 3))
    (eratio : ratio = 1 + y / (1 - y / 3)) :
    ratio * invratio = 1 := by
  subst eratio einvratio
  grind

/-- For y > 0, the relative ionisation energy ((1 − y/3)/(1 + 2y/3))² minus the linear law 1 − 2y equals y²(21 + 8y)/(3 + 2y)². -/
theorem ionisation_energy_ratio_sub_linear_law (y invratio bind : ℝ) (hy : 0 < y) (einvratio : invratio = (1 - y / 3) / (1 + 2 * y / 3))
    (ebind : bind = invratio ^ 2) :
    bind - (1 - 2 * y) = y ^ 2 * (21 + 8 * y) / (3 + 2 * y) ^ 2 := by
  subst ebind einvratio
  field_simp
  ring

end DielectricEnhancementAndIonisationEnergyOf
